import Mathlib

/-!
# Carnahan–Starling hard spheres at a spherical cavity of radius σ

Hard spheres of diameter σ, bulk density ρ, pressure p and packing fraction x = πρσ³/6 are assumed to obey the Carnahan–Starling equation for Z = βp/ρ, with β = 1/kT. A cavity excludes their centres from r < R. The work of creating it, 4πR³p/3 + 4πR²γ(R), defines γ. The contact theorem, taken as a premise, equates kT times the contact density to p + 2γ/R + dγ/dR (derivative at fixed temperature and chemical potential). At R = σ the cavity acts as a fixed particle: its work is the excess chemical potential μₑₓ, and its contact density is ρg(σ⁺), where the pair distribution function at contact is g(σ⁺) = (Z − 1)/(4x).

The dimensionless symbols are P = βpσ³, muex = βμₑₓ and, at R = σ, Cs = σ³ times the contact density, Gs = βσ²γ and Ds = βσ³ dγ/dR. The contact theorem fixes the expression for Ds.
-/

open Real

namespace CarnahanStarlingHardSpheresAtA

/-- For x > 0, x ≠ 1 and the Carnahan–Starling Z, the contact density at the cavity, (6x/π)(Z − 1)/(4x), equals Cs = (6x/π)(1 − x/2)/(1 − x)³. -/
theorem cavity_contact_density_closed_form (x Cs Z : ℝ) (hx : 0 < x) (hne : (1 - x) ^ 3 ≠ 0)
    (eCs : Cs = 6 * x / π * (1 - x / 2) / (1 - x) ^ 3)
    (eZ : Z = (1 + x + x ^ 2 - x ^ 3) / (1 - x) ^ 3) :
    6 * x / π * (Z - 1) / (4 * x) = Cs := by
  subst eZ eCs
  grind

/-- For x > 0, x ≠ 1 and the Carnahan–Starling expressions for Z and muex, the cavity work minus its volume term, per unit area, (muex − 8xZ)/(4π), equals Gs = −x²(17 + 5x − 8x²)/(4π(1 − x)³). -/
theorem cavity_surface_tension_closed_form (x Gs Z muex : ℝ) (hx : 0 < x) (hne : 4 * π * (1 - x) ^ 3 ≠ 0) (hne1 : (1 - x) ^ 3 ≠ 0)
    (eGs : Gs = (-x ^ 2) * (17 + 5 * x - 8 * x ^ 2) / (4 * π * (1 - x) ^ 3))
    (eZ : Z = (1 + x + x ^ 2 - x ^ 3) / (1 - x) ^ 3)
    (emuex : muex = (8 * x - 9 * x ^ 2 + 3 * x ^ 3) / (1 - x) ^ 3) :
    (muex - 8 * x * Z) / (4 * π) = Gs := by
  subst emuex eZ eGs
  field_simp
  ring

/-- For x > 0, x ≠ 1 and the Carnahan–Starling expressions for Z, Gs and Cs, the pressure P = 6xZ/π, the Laplace term 2Gs and the slope Ds = −x²(1 + 7x − 4x²)/(2π(1 − x)³) add up to the contact density Cs. -/
theorem pressure_laplace_and_slope_terms_sum_to_contact_density (x Cs Ds Gs Z P : ℝ) (hx : 0 < x) (hne : (1 - x) ^ 3 ≠ 0)
    (hne1 : 2 * π * (1 - x) ^ 3 ≠ 0) (hne2 : 4 * π * (1 - x) ^ 3 ≠ 0)
    (eCs : Cs = 6 * x / π * (1 - x / 2) / (1 - x) ^ 3)
    (eDs : Ds = (-x ^ 2) * (1 + 7 * x - 4 * x ^ 2) / (2 * π * (1 - x) ^ 3))
    (eGs : Gs = (-x ^ 2) * (17 + 5 * x - 8 * x ^ 2) / (4 * π * (1 - x) ^ 3))
    (eZ : Z = (1 + x + x ^ 2 - x ^ 3) / (1 - x) ^ 3) (eP : P = 6 * x * Z / π) :
    P + 2 * Gs + Ds = Cs := by
  subst eP eZ eGs eDs eCs
  field_simp
  ring

end CarnahanStarlingHardSpheresAtA
